import Mathlib

/-!
# Energy and heat in the charging of a CMOS gate output

A pull-up transistor connects a supply of constant voltage V to the output of a CMOS gate and charges a fixed load capacitance C from the output to ground. The output voltage v, measured from ground, rises at the rate x = dv/dt; v0 and v1 are its values at the start and end of a rise. The pull-down is off, except where it carries a current j from the output to ground.

For the square-law model without channel-length modulation, the pull-up is a p-channel transistor with threshold magnitude Vt < V and gain factor β. Its gate is stepped to ground when the output is at 0. It is first in saturation, then in the triode region. There, w is its source-drain voltage divided by V − Vt, and tau is the time since the end of saturation multiplied by β(V − Vt)/C.
-/

open Real

namespace EnergyAndHeatInTheCharging

/-- For a rise from v0 to v1 with the pull-down off, the heat in the pull-up and the energy gained by the load add up to the energy C·V·(v1 − v0) delivered by the supply. -/
theorem pullup_heat_add_load_energy_eq_supply_energy (C V v0 v1 : ℝ) (hC : 0 < C) (hV : 0 < V) (hv0 : 0 < v0) (hv1 : 0 < v1) :
    C * ((V - v0) ^ 2 - (V - v1) ^ 2) / 2 + C * (v1 ^ 2 - v0 ^ 2) / 2 = C * V * (v1 - v0) := by
  ring

/-- The scaled source-drain voltage w = 2·exp(−tau)/(1 + exp(−tau)) satisfies the triode-region charging equation dw/dtau = −(w − w²/2), which holds with the pull-down off. -/
theorem triode_voltage_satisfies_charging_equation (tau w : ℝ) (htau : 0 < tau) (ew : w = 2 * exp (-tau) / (1 + exp (-tau))) :
    deriv (fun tau ↦ 2 * exp (-tau) / (1 + exp (-tau))) tau = -(w - w ^ 2 / 2) := by
  subst ew
  have hder : HasDerivAt (fun tau ↦ 2 * exp (-tau) / (1 + exp (-tau))) _ tau :=
    ((hasDerivAt_id' _).fun_neg.exp.const_mul 2).fun_div ((hasDerivAt_id' _).fun_neg.exp.const_add 1) (by positivity)
  rw [hder.deriv]
  field_simp
  ring

/-- When the pull-down carries the current j during a rise, and the pull-up therefore carries C·dv/dt + j, the heating power of both together is C·(V − v)·dv/dt + V·j. -/
theorem heating_power_with_pulldown_current (C V v x j : ℝ) (hC : 0 < C) (hV : 0 < V) (hv : 0 < v) (hx : 0 < x) (hj : 0 < j) :
    (V - v) * (C * x + j) + v * j = C * (V - v) * x + V * j := by
  ring

end EnergyAndHeatInTheCharging
